import Mathlib

/-!
# Silicon etch cycles with incomplete chlorination and ion removal

A silicon surface with a constant density of chlorine sites is etched in repeated cycles. Chlorination leaves a fraction a of the initially empty sites unfilled. Ion removal leaves a fraction b of the chlorine behind, and each departing chlorine atom takes a fixed average amount of silicon with it. With a and b the same in every cycle, the steady etch per cycle divided by its saturated value (a = b = 0) is ρ = (1 − a)(1 − b)/(1 − ab); this expression is taken as given here.

During a chlorine pulse, u is the fraction of empty sites, t the time since the pulse began, and u0 the value of u at t = 0. First-order filling means du/dt = −u/ts, with filling time constant ts. Alternatively, second-order filling means du/dt = −kap·u², with rate constant kap.
-/

open Real

namespace SiliconEtchCyclesWithIncompleteChlorination

/-- For positive a and b, both different from 1, the reciprocal steady etch ratio 1/ρ = (1 − ab)/((1 − a)(1 − b)) exceeds 1 by the sum of a chlorination term a/(1 − a) and a removal term b/(1 − b). -/
theorem reciprocal_etch_ratio_sub_one_eq_sum_of_half_step_terms (a b : ℝ) (ha : 0 < a) (hb : 0 < b) (hne : (1 - a) * (1 - b) ≠ 0) (hne1 : 1 - a ≠ 0)
    (hne2 : 1 - b ≠ 0) :
    (1 - a * b) / ((1 - a) * (1 - b)) - 1 = a / (1 - a) + b / (1 - b) := by
  field_simp
  ring

/-- For positive u0, t and ts, the empty fraction u(t) = u0·exp(−t/ts) satisfies the first-order filling law du/dt = −u/ts. -/
theorem exponential_empty_fraction_solves_first_order_filling (u0 t ts : ℝ) (hu0 : 0 < u0) (ht : 0 < t) (hts : 0 < ts) :
    deriv (fun t ↦ u0 * exp ((-t) / ts)) t = (-u0) * exp ((-t) / ts) / ts := by
  have hder : HasDerivAt (fun t ↦ u0 * exp ((-t) / ts)) _ t :=
    ((hasDerivAt_id' _).fun_neg.div_const ts).exp.const_mul u0
  rw [hder.deriv]
  ring

/-- For positive u0, t and kap, the empty fraction u(t) = u0/(1 + kap·t·u0) satisfies the second-order filling law du/dt = −kap·u². -/
theorem hyperbolic_empty_fraction_solves_second_order_filling (u0 t kap : ℝ) (hu0 : 0 < u0) (ht : 0 < t) (hkap : 0 < kap) :
    deriv (fun t ↦ u0 / (1 + kap * t * u0)) t = (-kap) * (u0 / (1 + kap * t * u0)) ^ 2 := by
  have hder : HasDerivAt (fun t ↦ u0 / (1 + kap * t * u0)) _ t :=
    (hasDerivAt_const _ u0).fun_div ((((hasDerivAt_id' _).const_mul kap).mul_const u0).const_add 1) (by positivity)
  rw [hder.deriv]
  field_simp
  ring

end SiliconEtchCyclesWithIncompleteChlorination
